import Mathlib

/-!
# Internal-strain softening of the shear constant C₄₄ in the Keating model of silicon

Silicon is described by the classical Keating model on the diamond lattice, with bond-stretching stiffness al, bond-angle stiffness be and cubic lattice constant aa, all positive. The crystal is sheared by g = 2η_xy (η is the Lagrangian strain), and one sublattice is shifted by (aa/4)·u, where u has components u₁, u₂, u₃ along [110], [1 −1 0], [001]. The energy per volume is taken as given:

U/V = (As/2)·[g² + |u|² + g·(u₁² − u₂²)] + Bs·g·u₃ + (Ks/8)·|u|⁴.

Here As = (al + be)/aa is the Born (unrelaxed) shear constant, Bs = (al − be)/aa couples shear to shift, and Ks = (al + 3·be)/aa is eight times the quartic coefficient. The ratio Bs/As is the internal-strain parameter, Bs²/As is the cold limit of the stress-fluctuation term in C₄₄, and C0s = 4·al·be/(aa·(al + be)) is the relaxed shear constant at zero temperature.
-/

open Real

namespace InternalStrainSofteningOfTheShear

/-- The Born term As minus the fluctuation term Bs²/As equals the relaxed shear constant C0s = 4·al·be/(aa·(al + be)). -/
theorem born_term_minus_fluctuation_term_eq_relaxed_shear_constant (al be aa As Bs C0s : ℝ) (hal : 0 < al) (hbe : 0 < be) (haa : 0 < aa)
    (eAs : As = (al + be) / aa) (eBs : Bs = (al - be) / aa)
    (eC0s : C0s = 4 * al * be / (aa * (al + be))) :
    As - Bs ^ 2 / As = C0s := by
  subst eC0s eBs eAs
  field_simp
  ring

/-- For a shear g > 0 and the sublattice shift u₁ = u₂ = 0, u₃ = −(Bs/As)·g, the energy per volume equals C0s·g²/2 + Ks·(Bs/As)⁴·g⁴/8. -/
theorem energy_density_at_internal_strain_shift (al be aa g As Bs C0s Ks : ℝ) (hal : 0 < al) (hbe : 0 < be) (haa : 0 < aa) (hg : 0 < g)
    (eAs : As = (al + be) / aa) (eBs : Bs = (al - be) / aa)
    (eC0s : C0s = 4 * al * be / (aa * (al + be))) (eKs : Ks = (al + 3 * be) / aa) :
    (al + be) / aa / 2 * (g ^ 2 + (0 ^ 2 + 0 ^ 2 + ((-Bs) / As * g) ^ 2) + g * (0 ^ 2 - 0 ^ 2)) + (al - be) / aa * g * ((-Bs) / As * g) + (al + 3 * be) / aa / 8 * (0 ^ 2 + 0 ^ 2 + ((-Bs) / As * g) ^ 2) ^ 2 = C0s * g ^ 2 / 2 + Ks * (Bs / As) ^ 4 * g ^ 4 / 8 := by
  subst eKs eC0s eBs eAs
  field_simp
  ring

end InternalStrainSofteningOfTheShear
